import Mathlib

/-!
# Fine structure of a hadronic atom: spin 0 and spin 1/2 with a magnetic anomaly

A particle of mass m is bound to a fixed point nucleus by the potential energy −a/r, with a=Zα and ħ=c=1. Spin 0 obeys the Klein–Gordon equation; spin 1/2 obeys the Dirac equation with magnetic anomaly kap, where g=2(1+kap). The principal and orbital quantum numbers n and l are treated as real. In units of ma⁴, E4 is the fourth-order spin-0 energy, Eup and Edn are the fourth-order spin-1/2 energies for j=l+1/2 and j=l−1/2, and Dl is their splitting.

In electric-dipole transitions l→l−1, Du and Dd are the initial and final doublet splittings. The components A (j: l+1/2→l−1/2), B (l−1/2→l−3/2) and C (l−1/2→l−1/2) have relative intensities wA, wB, wC for equally populated initial states; oA is the energy offset of A from the spin-0 line. The formulas for these quantities are taken as hypotheses.
-/

open Real

namespace FineStructureOfAHadronicAtom

/-- At fixed n, the fourth-order spin-0 energy for l+1 exceeds that for l by 2/[n³(2l+1)(2l+3)], in units of ma⁴. -/
theorem spin_zero_neighbouring_level_spacing (l n E4 : ℝ) (hl : 0 < l) (hn : 0 < n)
    (eE4 : E4 = (-(n / (l + 1 / 2) - 3 / 4)) / (2 * n ^ 4)) :
    (-(n / (l + 1 + 1 / 2) - 3 / 4)) / (2 * n ^ 4) - E4 = 2 / (n ^ 3 * (2 * l + 1) * (2 * l + 3)) := by
  subst eE4
  field_simp
  ring

/-- The spin–orbit coefficient (1+2·kap)/[4n³l(l+1/2)(l+1)], multiplied by the difference 2l+1 between the two values of σ·L, equals the doublet splitting Dl = (1+2·kap)/[2n³l(l+1)]. -/
theorem doublet_splitting_from_spin_orbit_coefficient (l n kap Dl : ℝ) (hl : 0 < l) (hn : 0 < n)
    (eDl : Dl = (1 + 2 * kap) / (2 * n ^ 3 * l * (l + 1))) :
    (1 + 2 * kap) * (2 * l + 1) / (4 * n ^ 3 * l * (l + 1 / 2) * (l + 1)) = Dl := by
  subst eDl
  field_simp
  ring

/-- For every anomaly, the mean of the fourth-order energies Eup and Edn, weighted by their numbers of states 2l+2 and 2l, equals the spin-0 energy E4. -/
theorem doublet_centre_of_gravity_is_spin_zero_level (l n kap E4 Dl Edn Eup : ℝ) (hl : 0 < l) (hn : 0 < n)
    (eE4 : E4 = (-(n / (l + 1 / 2) - 3 / 4)) / (2 * n ^ 4))
    (eDl : Dl = (1 + 2 * kap) / (2 * n ^ 3 * l * (l + 1)))
    (eEdn : Edn = E4 - (l + 1) * Dl / (2 * l + 1)) (eEup : Eup = E4 + l * Dl / (2 * l + 1)) :
    ((2 * l + 2) * Eup + 2 * l * Edn) / (4 * l + 2) = E4 := by
  subst eEup eEdn eDl eE4
  field_simp
  ring

/-- For the two spin-1/2 levels with the same n and the same j = l+1/2, the fourth-order energy with orbital number l minus that with orbital number l+1 is kap/[n³j(j+1)], in units of ma⁴. -/
theorem equal_j_level_separation_proportional_to_anomaly (l n kap Dl E4 Eup : ℝ) (hl : 0 < l) (hn : 0 < n)
    (eDl : Dl = (1 + 2 * kap) / (2 * n ^ 3 * l * (l + 1)))
    (eE4 : E4 = (-(n / (l + 1 / 2) - 3 / 4)) / (2 * n ^ 4))
    (eEup : Eup = E4 + l * Dl / (2 * l + 1)) :
    Eup - ((-(n / (l + 1 + 1 / 2) - 3 / 4)) / (2 * n ^ 4) - (l + 1 + 1) * ((1 + 2 * kap) / (2 * n ^ 3 * (l + 1) * (l + 1 + 1))) / (2 * (l + 1) + 1)) = kap / (n ^ 3 * (l + 1 / 2) * (l + 3 / 2)) := by
  subst eEup eE4 eDl
  field_simp
  ring

/-- The relative intensities (l+1)/(2l+1), (l−1)/(2l−1) and 1/(4l²−1) of the components A, B and C add up to 1. -/
theorem component_intensities_sum_to_one (l wA wB wC : ℝ) (hl : 0 < l) (hne : 2 * l - 1 ≠ 0) (hne1 : 4 * l ^ 2 - 1 ≠ 0)
    (ewA : wA = (l + 1) / (2 * l + 1)) (ewB : wB = (l - 1) / (2 * l - 1))
    (ewC : wC = 1 / (4 * l ^ 2 - 1)) :
    wA + wB + wC = 1 := by
  subst ewC ewB ewA
  grind

/-- For positive splittings Du and Dd, the offset oA + Dd − Du of component B equals the spin–orbit shift −(l+1)·Du/(2l+1) of its initial level minus the shift −l·Dd/(2l−1) of its final level. -/
theorem component_b_offset_from_level_shifts (Du Dd l oA : ℝ) (hDu : 0 < Du) (hDd : 0 < Dd) (hl : 0 < l) (hne : 2 * l - 1 ≠ 0)
    (eoA : oA = l * Du / (2 * l + 1) - (l - 1) * Dd / (2 * l - 1)) :
    oA + Dd - Du = (-(l + 1)) * Du / (2 * l + 1) + l * Dd / (2 * l - 1) := by
  subst eoA
  grind

/-- For positive splittings Du and Dd, the intensity-weighted offsets of A and B add up to minus the intensity-weighted offset of C, where the offsets are oA, oA + Dd − Du and oA − Du. The centre of gravity of the three components thus lies on the spin-0 line. -/
theorem intensity_weighted_offsets_cancel (Du Dd l oA wA wB wC : ℝ) (hDu : 0 < Du) (hDd : 0 < Dd) (hl : 0 < l)
    (hne : 2 * l - 1 ≠ 0) (hne1 : 4 * l ^ 2 - 1 ≠ 0)
    (eoA : oA = l * Du / (2 * l + 1) - (l - 1) * Dd / (2 * l - 1))
    (ewA : wA = (l + 1) / (2 * l + 1)) (ewB : wB = (l - 1) / (2 * l - 1))
    (ewC : wC = 1 / (4 * l ^ 2 - 1)) :
    wA * oA + wB * (oA + Dd - Du) = (-wC) * (oA - Du) := by
  subst ewC ewB ewA eoA
  grind

end FineStructureOfAHadronicAtom
